import Mathlib

/-!
# Conduction in a film with a sign-symmetric random threshold

A two-dimensional film has local threshold Vm + u, with mean Vm, and sheet conductance g = gm·exp(−u/v), where v is the thermal voltage times the gate-control factor. Conduction is steady and linear: j = gE, curl E = 0, div j = 0.

In the first theorem, x and y are Cartesian coordinates, R(Fx, Fy) = (−Fy, Fx) is the quarter turn, and curl F = ∂Fy/∂x − ∂Fx/∂y.

In the second, a five-bond bridge network models the film, with bond conductances w, 1/w and 1 in units of gm. Its conductance is T/F, where T sums products of bond conductances over spanning trees, and F over two-tree forests separating the electrodes.

In the third, u = s(sin x − sin y), where x and y are phases along the two axes, s is the threshold's standard deviation, and b = s/v. The field is E = E0·(exp(b sin x), 0), with E0 constant.
-/

open Real

namespace ConductionInAFilmWithA

/-- For the particular field F = (x²y + sin y, xy³ + cos x), the divergence of the quarter-turned field RF equals minus the curl of F. -/
theorem div_quarter_turn_eq_neg_curl_for_example_field (x y : ℝ) :
    deriv (fun x ↦ -(x * y ^ 3 + cos x)) x + deriv (fun y ↦ x ^ 2 * y + sin y) y = -(deriv (fun x ↦ x * y ^ 3 + cos x) x - deriv (fun y ↦ x ^ 2 * y + sin y) y) := by
  have hder1 : HasDerivAt (fun x ↦ -(x * y ^ 3 + cos x)) _ x :=
    (((hasDerivAt_id' _).mul_const (y ^ 3)).fun_add (hasDerivAt_id' _).cos).fun_neg
  have hder2 : HasDerivAt (fun y ↦ x ^ 2 * y + sin y) _ y :=
    ((hasDerivAt_id' _).const_mul (x ^ 2)).fun_add (hasDerivAt_id' _).sin
  have hder3 : HasDerivAt (fun x ↦ x * y ^ 3 + cos x) _ x :=
    ((hasDerivAt_id' _).mul_const (y ^ 3)).fun_add (hasDerivAt_id' _).cos
  rw [hder1.deriv, hder2.deriv, hder3.deriv]
  ring

/-- For a bridge with one pair of opposite arms of conductance w > 0, the other pair of conductance 1/w and a middle bond of conductance 1, the ratio T/F of the tree sum to the forest sum equals 1. -/
theorem bridge_with_reciprocal_arms_has_unit_conductance (w : ℝ) (hw : 0 < w) :
    (w * (1 / w) * (1 / w + w) + 1 / w * w * (w + 1 / w) + 1 * (w + 1 / w) * (1 / w + w)) / ((w + 1 / w) * (1 / w + w) + 1 * (w + 1 / w + 1 / w + w)) = 1 := by
  field_simp
  ring

/-- In the sinusoidal film with b > 0, the current density jx/(gm·E0) = exp(−b(sin x − sin y))·exp(b sin x) has zero derivative with respect to the phase x. -/
theorem sinusoidal_film_current_constant_along_x (x y b : ℝ) (hb : 0 < b) :
    deriv (fun x ↦ exp ((-b) * (sin x - sin y)) * exp (b * sin x)) x = 0 := by
  have hder : HasDerivAt (fun x ↦ exp ((-b) * (sin x - sin y)) * exp (b * sin x)) _ x :=
    (((hasDerivAt_id' _).sin.sub_const (sin y)).const_mul (-b)).exp.fun_mul ((hasDerivAt_id' _).sin.const_mul b).exp
  rw [hder.deriv]
  ring

end ConductionInAFilmWithA
